import Mathlib

/-!
# Overlap of two gases at a shared mass peak: variance of a fitted partial pressure

Two partial pressures are fitted to mass-spectrometer ion currents by weighted least squares. The currents are linear in the pressures, with known sensitivities and uncorrelated, zero-mean noise of known size. Both gases have the same sensitivity S at one shared peak with noise standard deviation σ, as assumed for N₂ and CO at mass 28. Dividing each channel's sensitivities by its noise gives the columns a₁ = (m₁, u) and a₂ = (m₂, u), where u = S/σ and m₁, m₂ hold the remaining channels. The variance of the first gas's fitted pressure is taken as |a₂|²/(|a₁|²|a₂|² − (a₁·a₂)²).

In the theorems, va = |m₁|², vb = |m₂|², vx = m₁·m₂ and t = u²; these and u are assumed positive. Thus va + vb − 2·vx = |m₁ − m₂|² and vx − vb = m₂·(m₁ − m₂).
-/

open Real

namespace OverlapOfTwoGasesAtA

/-- The Gram determinant |a₁|²|a₂|² − (a₁·a₂)² of the two columns equals u²|m₁ − m₂|² + |m₁|²|m₂|² − (m₁·m₂)², with no term in u⁴. -/
theorem gram_determinant_linear_in_u_squared (u va vb vx : ℝ) (hu : 0 < u) (hva : 0 < va) (hvb : 0 < vb) (hvx : 0 < vx) :
    (va + u ^ 2) * (vb + u ^ 2) - (vx + u ^ 2) ^ 2 = u ^ 2 * (va + vb - 2 * vx) + va * vb - vx ^ 2 := by
  ring

/-- Where the Gram determinant G = t|m₁ − m₂|² + |m₁|²|m₂|² − (m₁·m₂)² is nonzero, the variance (|m₂|² + t)/G of the first gas's fitted pressure has derivative −[m₂·(m₁ − m₂)]²/G² with respect to t = u². -/
theorem pressure_variance_deriv_wrt_u_squared (t va vb vx : ℝ) (ht : 0 < t) (hva : 0 < va) (hvb : 0 < vb) (hvx : 0 < vx)
    (hne : t * (va + vb - 2 * vx) + va * vb - vx ^ 2 ≠ 0)
    (hne1 : (t * (va + vb - 2 * vx) + va * vb - vx ^ 2) ^ 2 ≠ 0) :
    deriv (fun t ↦ (vb + t) / (t * (va + vb - 2 * vx) + va * vb - vx ^ 2)) t = (-(vx - vb) ^ 2) / (t * (va + vb - 2 * vx) + va * vb - vx ^ 2) ^ 2 := by
  have hder : HasDerivAt (fun t ↦ (vb + t) / (t * (va + vb - 2 * vx) + va * vb - vx ^ 2)) _ t :=
    ((hasDerivAt_id' _).const_add vb).fun_div ((((hasDerivAt_id' _).mul_const (va + vb - 2 * vx)).add_const (va * vb)).sub_const (vx ^ 2)) hne
  rw [hder.deriv]
  ring

end OverlapOfTwoGasesAtA
